import Mathlib

/-!
# Clebsch–Gordan normalisation sums and Hönl–London factors of a symmetric top

An angular momentum j (in units of ħ) couples to angular momentum one, giving total J with projection M. The Clebsch–Gordan coefficients α, β, γ belong to projections +1, 0, −1 of the unit angular momentum, and α² + β² + γ² = 1.

In an electric-dipole transition of a rigid symmetric top, j is the lower level's angular momentum, and K and K′ are the lower and upper projections on the figure axis. The P, Q, R branches reach J = j−1, j, j+1. Each Hönl–London factor is 2j+1 times a squared Clebsch–Gordan coefficient. HP, HQ, HR denote these factors for a parallel band (K′ = K).

The expressions for α/β, γ/β and the Hönl–London factors are taken as given. The theorems are algebraic identities in which j, M and K are positive real numbers.
-/

open Real

namespace ClebschGordanNormalisationSumsAndH

/-- The products (j+M)(j+M+1) and (j−M)(j−M+1), which occur in normalising the states with J = j±1, add to 2(j² + j + M²). -/
theorem normalisation_numerator_identity (j M : ℝ) (hj : 0 < j) (hM : 0 < M) :
    (j + M) * (j + M + 1) + (j - M) * (j - M + 1) = 2 * (j ^ 2 + j + M ^ 2) := by
  ring

/-- The Hönl–London factors of the P, Q and R branches of a parallel band add to 2j+1. -/
theorem parallel_band_honl_london_sum (j K HP HQ HR : ℝ) (hj : 0 < j) (hK : 0 < K) (eHP : HP = (j ^ 2 - K ^ 2) / j)
    (eHQ : HQ = (2 * j + 1) * K ^ 2 / (j * (j + 1)))
    (eHR : HR = ((j + 1) ^ 2 - K ^ 2) / (j + 1)) :
    HP + HQ + HR = 2 * j + 1 := by
  subst eHR eHQ eHP
  field_simp
  ring

/-- For a perpendicular band with K′ = K+1, the Hönl–London factors of the P, Q and R branches, written in that order, add to 2j+1. -/
theorem perpendicular_band_honl_london_sum (j K : ℝ) (hj : 0 < j) (hK : 0 < K) :
    (j - K) * (j - K - 1) / (2 * j) + (2 * j + 1) * (j - K) * (j + K + 1) / (2 * j * (j + 1)) + (j + K + 1) * (j + K + 2) / (2 * (j + 1)) = 2 * j + 1 := by
  field_simp
  ring

end ClebschGordanNormalisationSumsAndH
